import Mathlib

/-!
# Silicon transport by Si + SiCl₄ ⇌ 2 SiCl₂: temperature and pressure derivatives

Pure solid silicon is in equilibrium with an ideal gas mixture of only SiCl₄ and SiCl₂ through Si(s) + SiCl₄(g) ⇌ 2 SiCl₂(g). The standard reaction enthalpy hh = ΔH and entropy ss = ΔS, per mole of silicon consumed, are independent of the absolute temperature tt = T.

With p₂ and p₄ the partial pressures of SiCl₂ and SiCl₄, pp = P = p₂ + p₄ is the total pressure. The equilibrium constant kk = K = p₂²/p₄ is a pressure and obeys R ln(K/p°) = −(ΔH − TΔS)/T, where R is the gas constant and p° the standard pressure. The symbol xs = x = √(K/(K + 4P)) is the equilibrium fraction of the chlorine held in SiCl₂, so the gas has the atomic ratio Si/Cl = (1 + x)/4. These equilibrium relations are taken as given; log is the natural logarithm.
-/

open Real

namespace SiliconTransportBySiSiclSicl

/-- For constant positive ΔH and ΔS and at positive T, the derivative of −(ΔH − TΔS)/T, the expression for R ln(K/p°), with respect to T is ΔH/T². -/
theorem temperature_derivative_of_neg_gibbs_energy_over_temperature (hh ss tt : ℝ) (hhh : 0 < hh) (hss : 0 < ss) (htt : 0 < tt) :
    deriv (fun tt ↦ (-(hh - tt * ss)) / tt) tt = hh / tt ^ 2 := by
  have hder : HasDerivAt (fun tt ↦ (-(hh - tt * ss)) / tt) _ tt :=
    (((hasDerivAt_id' _).mul_const ss).const_sub hh).fun_neg.fun_div (hasDerivAt_id' _) (by positivity)
  rw [hder.deriv]
  ring

/-- At fixed positive K and at positive total pressure P, with x = √(K/(K + 4P)), P times the derivative of ln(1 + x) with respect to P equals −x(1 − x)/2. Here 1 + x is the number of silicon atoms per four chlorine atoms in the gas. -/
theorem logarithmic_pressure_derivative_of_silicon_content (kk pp xs : ℝ) (hkk : 0 < kk) (hpp : 0 < pp) (exs : xs = √(kk / (kk + 4 * pp))) :
    pp * deriv (fun pp ↦ log (1 + √(kk / (kk + 4 * pp)))) pp = (-xs) * (1 - xs) / 2 := by
  subst exs
  have hder : HasDerivAt (fun pp ↦ log (1 + √(kk / (kk + 4 * pp)))) _ pp :=
    ((((hasDerivAt_const _ kk).fun_div (((hasDerivAt_id' _).const_mul 4).const_add kk) (by positivity)).sqrt (by positivity)).const_add 1).log (by positivity)
  rw [hder.deriv]
  grind

end SiliconTransportBySiSiclSicl
